import Mathlib

/-!
# Sensitivity of a graded SiGe buffer's strain profile to etch depth and substrate thickness

A graded SiGe buffer lies on a Si(001) substrate of thickness HH. Its stress-free strain (misfit minus plastic relaxation) is zero except in a top layer of unrelaxed thickness wsym, where it rises linearly from zero with gradient gsym. The wafer curvature is measured before and after etching off a depth dd, which leaves the remaining profile unchanged. kk is the curvature before etching, and qq is the curvature after etching divided by kk.

In the thin-film (Stoney) limit, with equal biaxial moduli of buffer and substrate, the curvature is 3·gsym·u²/HH², where u = wsym before etching and u = wsym − dd after. Solving gives wsym = dd/(1 − √qq) and gsym = kk·HH²/(3·wsym²). The theorems take these formulas as premises, with HH, dd, kk and qq positive and all denominators nonzero.
-/

open Real

namespace SensitivityOfAGradedSigeBuffer

/-- At fixed curvature ratio, the inferred unrelaxed thickness satisfies (dd/wsym)·∂wsym/∂dd = 1. A relative error in the etch depth gives the same relative error in the unrelaxed thickness. -/
theorem unrelaxed_thickness_log_sensitivity_to_etch_depth_eq_one (dd qq wsym : ℝ) (hdd : 0 < dd) (hqq : 0 < qq) (hne : 1 - √qq ≠ 0) (hne1 : wsym ≠ 0)
    (ewsym : wsym = dd / (1 - √qq)) :
    dd * deriv (fun dd ↦ dd / (1 - √qq)) dd / wsym = 1 := by
  subst ewsym
  have hder : HasDerivAt (fun dd ↦ dd / (1 - √qq)) _ dd :=
    (hasDerivAt_id' _).div_const (1 - √qq)
  rw [hder.deriv]
  field_simp

/-- At fixed curvatures and etch depth, the inferred misfit gradient satisfies (HH/gsym)·∂gsym/∂HH = 2. To first order, a relative error in the substrate thickness gives twice that relative error in the gradient. -/
theorem misfit_gradient_log_sensitivity_to_substrate_thickness_eq_two (HH dd kk qq wsym gsym : ℝ) (hHH : 0 < HH) (hdd : 0 < dd) (hkk : 0 < kk) (hqq : 0 < qq)
    (hne : 1 - √qq ≠ 0) (hne1 : 3 * wsym ^ 2 ≠ 0) (hne2 : gsym ≠ 0)
    (hne3 : 3 * (dd / (1 - √qq)) ^ 2 ≠ 0) (ewsym : wsym = dd / (1 - √qq))
    (egsym : gsym = kk * HH ^ 2 / (3 * wsym ^ 2)) :
    HH * deriv (fun HH ↦ kk * HH ^ 2 / (3 * (dd / (1 - √qq)) ^ 2)) HH / gsym = 2 := by
  subst egsym ewsym
  have hder : HasDerivAt (fun HH ↦ kk * HH ^ 2 / (3 * (dd / (1 - √qq)) ^ 2)) _ HH :=
    (((hasDerivAt_id' _).fun_pow 2).const_mul kk).div_const (3 * (dd / (1 - √qq)) ^ 2)
  rw [hder.deriv]
  field_simp
  ring

end SensitivityOfAGradedSigeBuffer
